import Mathlib

/-!
# Point charge and exciton Rydberg energy in a uniaxial medium

An electron and a hole attract each other in a homogeneous uniaxial medium, with z along the optical axis. The relative permittivities are ep perpendicular to this axis and ez parallel to it, both positive. The hole sits at the origin, and x, y, z are the coordinates of a point, taken positive. The potential of the hole is proportional to 1/s, where s = √(x² + y² + ep·z²/ez) is a rescaled distance.

Gauss's law puts the geometric mean √(ep·ez) in the denominator of the potential. The exciton Rydberg energy is inversely proportional to the square of this mean. With the arithmetic mean (ep + ez)/2 in its place and the same reduced mass, the Rydberg energy is multiplied by 4·ep·ez/(ep + ez)².
-/

open Real

namespace PointChargeAndExcitonRydbergEnergy

/-- For the potential 1/s, the component of the electric displacement along the optical axis is ep·z/s³, with constant prefactors left out. -/
theorem displacement_field_along_axis (x y z ep ez s : ℝ) (hx : 0 < x) (hy : 0 < y) (hz : 0 < z) (hep : 0 < ep) (hez : 0 < ez)
    (es : s = √(x ^ 2 + y ^ 2 + ep * z ^ 2 / ez)) :
    (-ez) * deriv (fun z ↦ 1 / √(x ^ 2 + y ^ 2 + ep * z ^ 2 / ez)) z = ep * z / s ^ 3 := by
  subst es
  have hder : HasDerivAt (fun z ↦ 1 / √(x ^ 2 + y ^ 2 + ep * z ^ 2 / ez)) _ z :=
    (hasDerivAt_const _ 1).fun_div ((((((hasDerivAt_id' _).fun_pow 2).const_mul ep).div_const ez).const_add (x ^ 2 + y ^ 2)).sqrt (by positivity)) (by positivity)
  rw [hder.deriv]
  field_simp
  ring

/-- The relative loss in the Rydberg energy when the arithmetic mean of the permittivities replaces the geometric mean is the square of their difference divided by their sum. -/
theorem relative_rydberg_loss_from_arithmetic_mean (ep ez : ℝ) (hep : 0 < ep) (hez : 0 < ez) :
    1 - 4 * ep * ez / (ep + ez) ^ 2 = ((ep - ez) / (ep + ez)) ^ 2 := by
  field_simp
  ring

end PointChargeAndExcitonRydbergEnergy
